import Mathlib

/-!
# Electron and hole triggering probabilities in an avalanche diode

In an avalanche diode's multiplication layer 0≤x≤W, electrons drift towards W and holes towards 0, ionising locally and independently, without recombination or trapping. Their ionisation coefficients α(x) and β(x) have a constant ratio kk = β/α. A carrier or pair triggers if it starts an unending avalanche.

Position is measured by uv = ∫₀ˣα dx′. The triggering probabilities of an electron, a hole and a pair starting there are peS, phS and pS. The pair's odds are wS = pS/(1−pS), and zS = ln(1+wS). The parameter sv stands for ∫₀ᵂα·pS dx, the mean number of triggering pairs created directly by an electron crossing the whole layer.

The closed forms for kk≠1 are taken as given: wS = (exp(sv)−1)·exp(−(1−kk)·uv), and those for peS and phS below. The variable yv is the argument of an auxiliary function g used in analysing the breakdown threshold.
-/

open Real

namespace ElectronAndHoleTriggeringProbabilitiesIn

/-- For positive sv, uv and kk with kk ≠ 1, the closed form peS = 1 − exp(−(zS − kk·sv)/(1 − kk)) of the electron triggering probability has derivative −(1 − peS)·pS with respect to uv, at fixed sv and kk. -/
theorem electron_triggering_probability_satisfies_ode (sv uv kk wS pS zS peS : ℝ) (hsv : 0 < sv) (huv : 0 < uv) (hkk : 0 < kk)
    (hne : 1 + wS ≠ 0) (hne1 : 1 - kk ≠ 0) (ewS : wS = (exp sv - 1) * exp ((-(1 - kk)) * uv))
    (epS : pS = wS / (1 + wS)) (ezS : zS = log (1 + wS))
    (epeS : peS = 1 - exp ((-(zS - kk * sv)) / (1 - kk))) :
    deriv (fun uv ↦ 1 - exp ((-(log (1 + (exp sv - 1) * exp ((-(1 - kk)) * uv)) - kk * sv)) / (1 - kk))) uv = (-(1 - peS)) * pS := by
  subst epeS ezS epS ewS
  have hder : HasDerivAt (fun uv ↦ 1 - exp ((-(log (1 + (exp sv - 1) * exp ((-(1 - kk)) * uv)) - kk * sv)) / (1 - kk))) _ uv :=
    (((((((hasDerivAt_id' _).const_mul (-(1 - kk))).exp.const_mul (exp sv - 1)).const_add 1).log (by positivity)).sub_const (kk * sv)).fun_neg.div_const (1 - kk)).exp.const_sub 1
  rw [hder.deriv]
  field_simp
  ring

/-- For positive sv, uv and kk with kk ≠ 1, the closed form phS = 1 − exp(−kk·(sv − zS)/(1 − kk)) of the hole triggering probability has derivative kk·(1 − phS)·pS with respect to uv, at fixed sv and kk. -/
theorem hole_triggering_probability_satisfies_ode (sv uv kk wS pS zS phS : ℝ) (hsv : 0 < sv) (huv : 0 < uv) (hkk : 0 < kk)
    (hne : 1 + wS ≠ 0) (hne1 : 1 - kk ≠ 0) (ewS : wS = (exp sv - 1) * exp ((-(1 - kk)) * uv))
    (epS : pS = wS / (1 + wS)) (ezS : zS = log (1 + wS))
    (ephS : phS = 1 - exp ((-kk) * (sv - zS) / (1 - kk))) :
    deriv (fun uv ↦ 1 - exp ((-kk) * (sv - log (1 + (exp sv - 1) * exp ((-(1 - kk)) * uv))) / (1 - kk))) uv = kk * (1 - phS) * pS := by
  subst ephS ezS epS ewS
  have hder : HasDerivAt (fun uv ↦ 1 - exp ((-kk) * (sv - log (1 + (exp sv - 1) * exp ((-(1 - kk)) * uv))) / (1 - kk))) _ uv :=
    ((((((((hasDerivAt_id' _).const_mul (-(1 - kk))).exp.const_mul (exp sv - 1)).const_add 1).log (by positivity)).const_sub sv).const_mul (-kk)).div_const (1 - kk)).exp.const_sub 1
  rw [hder.deriv]
  field_simp
  ring

/-- For positive sv and kk with kk ≠ 1, the closed form of the hole's failure probability, 1 − phS, equals 1 at uv = 0, the edge where holes leave the layer. -/
theorem hole_failure_probability_is_one_at_exit_edge (sv kk : ℝ) (hsv : 0 < sv) (hkk : 0 < kk) (hne : 1 - kk ≠ 0) :
    1 - (1 - exp ((-kk) * (sv - log (1 + (exp sv - 1) * exp ((-(1 - kk)) * 0))) / (1 - kk))) = 1 := by
  norm_num

/-- For yv > 0, the function g(yv) = yv/(1 − exp(−yv)) has derivative (1 − (1 + yv)·exp(−yv))/(1 − exp(−yv))² with respect to yv. -/
theorem derivative_of_threshold_auxiliary_function (yv : ℝ) (hyv : 0 < yv) (hne : 1 - exp (-yv) ≠ 0) (hne1 : (1 - exp (-yv)) ^ 2 ≠ 0) :
    deriv (fun yv ↦ yv / (1 - exp (-yv))) yv = (1 - (1 + yv) * exp (-yv)) / (1 - exp (-yv)) ^ 2 := by
  have hder : HasDerivAt (fun yv ↦ yv / (1 - exp (-yv))) _ yv :=
    (hasDerivAt_id' _).fun_div ((hasDerivAt_id' _).fun_neg.exp.const_sub 1) hne
  rw [hder.deriv]
  ring

end ElectronAndHoleTriggeringProbabilitiesIn
